import Mathlib

/-!
# Elastic energy of a partially relaxed GeSn film on Ge(001)

A Ge₁₋ₓSnₓ film on Ge(001) is linear elastic and cubic, with equal in-plane strains, no shear and no normal stress at its surface. Its stiffnesses C₁₁ and C₁₂ are c11 and c12, and es is the in-plane strain, ln(a∥/a). Here a∥ is the in-plane lattice parameter and a the stress-free one. The vanishing normal stress sets the normal strain to −2·c12·es/c11.

The tin fraction of lattice sites is x, and a = aₛ·exp(et·x), where aₛ is the lattice parameter of the substrate and et = d ln a/dx is constant. The degree of relaxation r is defined by ln(a∥/aₛ) = r·et·x for a film of uniform composition. The volume per atom is vol, and mod is the biaxial modulus c11 + c12 − 2·c12²/c11; both are independent of x.
-/

open Real

namespace ElasticEnergyOfAPartiallyRelaxed

/-- With the normal strain of a stress-free surface inserted, the elastic energy per volume equals the biaxial modulus times the square of the in-plane strain. -/
theorem elastic_energy_density_eq_biaxial_modulus_mul_strain_sq (c11 c12 es : ℝ) (hc11 : 0 < c11) (hc12 : 0 < c12) :
    c11 * (2 * es ^ 2 + ((-2) * c12 * es / c11) ^ 2) / 2 + c12 * (es ^ 2 + 2 * es * ((-2) * c12 * es / c11)) = (c11 + c12 - 2 * c12 ^ 2 / c11) * es ^ 2 := by
  field_simp
  ring

/-- When the in-plane lattice parameter follows the tin fraction at a fixed degree of relaxation, the derivative of the elastic energy per site with respect to the tin fraction is 2·vol·mod·et²·(1 − r)²·x. -/
theorem deriv_elastic_energy_at_fixed_relaxation (x et vol mod r : ℝ) (hx : 0 < x) (het : 0 < et) (hvol : 0 < vol) (hmod : 0 < mod)
    (hr : 0 < r) :
    deriv (fun x ↦ vol * mod * (r * et * x - et * x) ^ 2) x = 2 * vol * mod * et ^ 2 * (1 - r) ^ 2 * x := by
  have hder : HasDerivAt (fun x ↦ vol * mod * (r * et * x - et * x) ^ 2) _ x :=
    ((((hasDerivAt_id' _).const_mul (r * et)).fun_sub ((hasDerivAt_id' _).const_mul et)).fun_pow 2).const_mul (vol * mod)
  rw [hder.deriv]
  ring

end ElasticEnergyOfAPartiallyRelaxed
